import Mathlib

/-!
# Curvature and energy scale of a one-layer island on Ag(110)

A one-layer island on Ag(110) is in equilibrium with an ideal dilute gas of adatoms. The step free energy per length is assumed to be β(θ) = b₀ + b₂ cos 2θ + b₄ cos 4θ, where θ is the angle from [1̄10] to the outward normal of the step. The lengths qa, qh and qb are the distances from the island's centre to the tangents of its outline whose normals point along θ = 0°, 45° and 90°. The number sr is the adatom density at which the island neither grows nor shrinks, divided by the density in equilibrium with a straight step. The radius of curvature of the outline is (β + β″)/k, with derivatives in θ and k = k_B T ln(sr)/Ω, where k_B is Boltzmann's constant, T the temperature and Ω the area per atom.
-/

open Real

namespace CurvatureAndEnergyScaleOfA

/-- With the coefficients of β/k written in terms of the three tangent distances, the radius of curvature of the outline at θ = 0° is 8 qh − 5 qa − 2 qb. -/
theorem radius_of_curvature_at_zero_angle_from_tangent_distances (qa qh qb : ℝ) (hqa : 0 < qa) (hqh : 0 < qh) (hqb : 0 < qb) :
    (qa + qb) / 4 + qh / 2 - 3 * ((qa - qb) / 2) * cos (2 * 0) - 15 * ((qa + qb) / 4 - qh / 2) * cos (4 * 0) = 8 * qh - 5 * qa - 2 * qb := by
  simp
  ring

/-- The derivative of ln(sr) with respect to sr, divided by ln(sr), equals 1/(sr ln(sr)). At fixed T and Ω, this is the relative change of k per unit change of sr, to first order. -/
theorem relative_sensitivity_of_log_density_ratio (sr : ℝ) (hsr : 0 < sr) (hne : log sr ≠ 0) (hne1 : sr * log sr ≠ 0) :
    deriv (fun sr ↦ log sr) sr / log sr = 1 / (sr * log sr) := by
  have hder : HasDerivAt (fun sr ↦ log sr) _ sr :=
    (hasDerivAt_id' _).log (by positivity)
  rw [hder.deriv]
  ring

end CurvatureAndEnergyScaleOfA
